import Mathlib

/-!
# Cutoff error and extrapolation of the MP2 energy of the electron gas

Consider the opposite-spin MP2 energy of the electron gas in the thermodynamic limit, in atomic units, with momenta scaled by the Fermi momentum kF. Exciting occupied plane waves k₁, k₂ to k₁+qe, k₂−qe (e a unit vector) costs kF²D, where D = q²+bb·q+sg+O(q⁻²). Here bb = e·(k₁−k₂), and sg is minus the summed exchange parts of the two occupied orbital energies, divided by kF².

Omitting excitations beyond a large momentum cutoff x gives an error per electron of (2/(9π²))·ser through fifth order, where ser = 1/x³+a4/x⁴+a5/x⁵. The coefficients a4 and a5 depend on which excitations are kept. These expansions are taken as given. Extrapolation uses a second cutoff rho·x. The variable ep is 1/q in the denominator theorem and 1/x̃ in the theorem on the shifted cutoff x̃ = x−a4/3.
-/

open Real

namespace CutoffErrorAndExtrapolationOfThe

/-- The factor 1/(1 + bb·ep + sg·ep²), which is q²/D with the O(q⁻²) remainder of D dropped, has derivative −bb with respect to ep = 1/q at ep = 0. -/
theorem inverse_denominator_first_order_coefficient (bb sg : ℝ) (hne : 1 + bb * 0 + sg * 0 ^ 2 ≠ 0) :
    deriv (fun ep ↦ 1 / (1 + bb * ep + sg * ep ^ 2)) 0 = -bb := by
  have hder : HasDerivAt (fun ep ↦ 1 / (1 + bb * ep + sg * ep ^ 2)) _ 0 :=
    (hasDerivAt_const _ 1).fun_div ((((hasDerivAt_id' _).const_mul bb).const_add 1).fun_add (((hasDerivAt_id' _).fun_pow 2).const_mul sg)) (by positivity)
  rw [hder.deriv]
  ring

/-- For x > 0, rho > 0 and rho³ ≠ 1, combining the truncated error series at two cutoffs as [ser(x) − rho³·ser(rho·x)]/(1 − rho³) removes the x⁻³ term. It multiplies the x⁻⁴ term by −1/[rho(1 + rho + rho²)] and the x⁻⁵ term by −(1 + rho)/[rho²(1 + rho + rho²)]. -/
theorem two_cutoff_extrapolation_residual (x a4 a5 rho ser : ℝ) (hx : 0 < x) (hrho : 0 < rho) (hne : 1 - rho ^ 3 ≠ 0)
    (eser : ser = 1 / x ^ 3 + a4 / x ^ 4 + a5 / x ^ 5) :
    (ser - rho ^ 3 * (1 / (rho * x) ^ 3 + a4 / (rho * x) ^ 4 + a5 / (rho * x) ^ 5)) / (1 - rho ^ 3) = (-a4) / (rho * (1 + rho + rho ^ 2) * x ^ 4) - a5 * (1 + rho) / (rho ^ 2 * (1 + rho + rho ^ 2) * x ^ 5) := by
  subst eser
  field_simp
  ring

/-- With x = x̃ + a4/3, the product x̃³·ser, written as a function of ep = 1/x̃, has zero derivative at ep = 0. That is, the truncated error series has no x̃⁻⁴ term when expanded in the shifted cutoff. -/
theorem shifted_cutoff_cancels_fourth_order_term (a4 a5 : ℝ) (hne : (1 + a4 * 0 / 3) ^ 3 ≠ 0) (hne1 : (1 + a4 * 0 / 3) ^ 4 ≠ 0)
    (hne2 : (1 + a4 * 0 / 3) ^ 5 ≠ 0) :
    deriv (fun ep ↦ 1 / (1 + a4 * ep / 3) ^ 3 + a4 * ep / (1 + a4 * ep / 3) ^ 4 + a5 * ep ^ 2 / (1 + a4 * ep / 3) ^ 5) 0 = 0 := by
  have hder : HasDerivAt (fun ep ↦ 1 / (1 + a4 * ep / 3) ^ 3 + a4 * ep / (1 + a4 * ep / 3) ^ 4 + a5 * ep ^ 2 / (1 + a4 * ep / 3) ^ 5) _ 0 :=
    (((hasDerivAt_const _ 1).fun_div (((((hasDerivAt_id' _).const_mul a4).div_const 3).const_add 1).fun_pow 3) (by positivity)).fun_add (((hasDerivAt_id' _).const_mul a4).fun_div (((((hasDerivAt_id' _).const_mul a4).div_const 3).const_add 1).fun_pow 4) (by positivity))).fun_add ((((hasDerivAt_id' _).fun_pow 2).const_mul a5).fun_div (((((hasDerivAt_id' _).const_mul a4).div_const 3).const_add 1).fun_pow 5) (by positivity))
  rw [hder.deriv]
  ring

end CutoffErrorAndExtrapolationOfThe
